import Mathlib

/-!
# Conductivity and spin response of a metal with d impurities

A transition-metal impurity is dissolved in a free-electron metal at zero temperature. In the conductivity theorem, k is the Fermi wavenumber, ms the electron mass, hb the reduced Planck constant ħ and t the transport relaxation time.

The other theorem concerns the impurity's five degenerate d orbitals, treated in Hartree–Fock and equally filled for each spin. Coupling to the band broadens each d level into a Lorentzian with half-width at half maximum w. The Fermi energy minus the nonmagnetic d level E_d is a. An assumed occupation difference y, spin up minus spin down in one orbital, places the spin-up level at E_d − q·y/2 and the spin-down level at E_d + q·y/2. Here q = U + 4J, where U is the repulsion of opposite spins in the same orbital and J the reduction of the repulsion between different orbitals when the spins are equal.
-/

open Real

namespace ConductivityAndSpinResponseOfA

/-- The relaxation time times one third of the squared Fermi velocity times the density of states for both spins at the Fermi energy equals n·t/ms, with the electron density n = k³/(3π²). Both sides are the conductivity divided by the squared elementary charge. -/
theorem fermi_surface_conductivity_eq_drude (k t ms hb : ℝ) (hk : 0 < k) (ht : 0 < t) (hms : 0 < ms) (hhb : 0 < hb) :
    t * (hb * k / ms) ^ 2 / 3 * ms * k / (π ^ 2 * hb ^ 2) = k ^ 3 / (3 * π ^ 2) * t / ms := by
  field_simp

/-- The derivative, with respect to y at y = 0, of the occupation difference that the split levels produce in one orbital is q times the nonmagnetic density of d states per orbital and spin at the Fermi energy. -/
theorem deriv_spin_occupation_difference_at_zero (w q a : ℝ) (hw : 0 < w) (hq : 0 < q) (hne : π * (a ^ 2 + w ^ 2) ≠ 0) :
    deriv (fun y ↦ (arctan ((a + q * y / 2) / w) - arctan ((a - q * y / 2) / w)) / π) 0 = q * w / (π * (a ^ 2 + w ^ 2)) := by
  have hder : HasDerivAt (fun y ↦ (arctan ((a + q * y / 2) / w) - arctan ((a - q * y / 2) / w)) / π) _ 0 :=
    ((((((hasDerivAt_id' _).const_mul q).div_const 2).const_add a).div_const w).arctan.fun_sub (((((hasDerivAt_id' _).const_mul q).div_const 2).const_sub a).div_const w).arctan).div_const π
  rw [hder.deriv]
  field_simp
  ring

end ConductivityAndSpinResponseOfA
